import Mathlib

/-!
# Hole barrier in the depleted n-layer of a metal–n–p⁺ diode

A depleted n-layer of thickness L lies between a metal contact and p⁺ material. Every donor carries one positive charge, mobile charge in the layer is neglected, and so is the potential drop inside the p⁺ material. At the distance s from the p⁺ edge the potential is then φ(s) = ee·Nd·s·(L − s)/(2·ep) + U·s/L, with φ(0) = 0. Here ee is the elementary charge, Nd the donor density, ep the permittivity of the semiconductor, and U the potential in the semiconductor at the metal contact. The voltage Ws, also written W, is ee·Nd·L²/(2·ep). For 0 < U < Ws the maximum of φ lies inside the layer, at s = L·(Ws + U)/(2·Ws), and is the barrier, in volts, for holes from the p⁺ side. D is an increase of the applied voltage, counted positive with the p⁺ side positive; it lowers U by D.
-/

open Real

namespace HoleBarrierInTheDepletedN

/-- At s = L, the metal contact, the formula for the potential in the layer gives the value U. -/
theorem potential_at_metal_contact (L ee Nd ep U : ℝ) (hL : 0 < L) (hee : 0 < ee) (hNd : 0 < Nd) (hep : 0 < ep) (hU : 0 < U) :
    ee * Nd * L * (L - L) / (2 * ep) + U * L / L = U := by
  field_simp
  ring

/-- At the distance L·(Ws + U)/(2·Ws) from the p⁺ edge, the potential equals (Ws + U)²/(4·Ws). -/
theorem potential_at_barrier_top_position (L ee Nd ep U Ws : ℝ) (hL : 0 < L) (hee : 0 < ee) (hNd : 0 < Nd) (hep : 0 < ep)
    (hU : 0 < U) (eWs : Ws = ee * Nd * L ^ 2 / (2 * ep)) :
    ee * Nd * (L * (Ws + U) / (2 * Ws)) * (L - L * (Ws + U) / (2 * Ws)) / (2 * ep) + U * (L * (Ws + U) / (2 * Ws)) / L = (Ws + U) ^ 2 / (4 * Ws) := by
  subst eWs
  field_simp
  ring

/-- When U is lowered by D, the barrier formula (W + U)²/(4·W) changes by a linear term −D·(W + U)/(2·W) and a quadratic term D²/(4·W). -/
theorem barrier_formula_after_voltage_step (U W D : ℝ) (hU : 0 < U) (hW : 0 < W) (hD : 0 < D) :
    (W + U - D) ^ 2 / (4 * W) = (W + U) ^ 2 / (4 * W) - D * (W + U) / (2 * W) + D ^ 2 / (4 * W) := by
  ring

end HoleBarrierInTheDepletedN
